import Mathlib

/-!
# Four-probe resistance of a rotated square of contacts on an anisotropic sheet

Four point probes form a square on an infinite, homogeneous, ohmic sheet with principal conductances sx, sy > 0 along x, y. Current passes between two neighbouring corners, whose edge makes the angle t with the x axis; voltage is read between the other two. The four-probe resistance is R = ln(Pf/E²)/(4π√(sx·sy)), where E = sin²t/sx + cos²t/sy. Pf is the product of the squared diagonals of a unit square of this orientation, after dividing x by √sx and y by √sy. The anisotropy ratio is k = sx/sy, and etaf = (sx − sy)/(sx + sy) = (k − 1)/(k + 1). With w = etaf·cos 2t and q = 1 − etaf², the logarithm's argument becomes 4(q + w²)/(1 + w)². The theorems are algebra and calculus steps towards the extrema of R(t).
-/

open Real

namespace FourProbeResistanceOfARotated

/-- For positive principal conductances, the product of the squared scaled diagonals, Pf = (1/sx + 1/sy)² − (1/sx − 1/sy)² sin²2t, equals (1/sx + 1/sy)² (1 − etaf² sin²2t), where etaf = (sx − sy)/(sx + sy). -/
theorem diagonal_product_in_terms_of_anisotropy (sx sy t Pf etaf : ℝ) (hsx : 0 < sx) (hsy : 0 < sy)
    (ePf : Pf = (1 / sx + 1 / sy) ^ 2 - (1 / sx - 1 / sy) ^ 2 * (sin (2 * t)) ^ 2)
    (eetaf : etaf = (sx - sy) / (sx + sy)) :
    Pf = (1 / sx + 1 / sy) ^ 2 * (1 - etaf ^ 2 * (sin (2 * t)) ^ 2) := by
  subst eetaf ePf
  field_simp
  ring

/-- For a positive anisotropy ratio k, the quantity q = 1 − ((k − 1)/(k + 1))² equals 4k/(1 + k)². -/
theorem one_sub_eta_sq_in_terms_of_anisotropy_ratio (k : ℝ) (hk : 0 < k) :
    1 - ((k - 1) / (k + 1)) ^ 2 = 4 * k / (1 + k) ^ 2 := by
  field_simp
  ring

/-- For w > 0 and fixed q > 0, the logarithm in the resistance, ln[4(q + w²)/(1 + w)²], has the derivative 2(w − q)/[(q + w²)(1 + w)] with respect to w. -/
theorem deriv_of_resistance_logarithm_in_w (w q : ℝ) (hw : 0 < w) (hq : 0 < q) :
    deriv (fun w ↦ log (4 * (q + w ^ 2) / (1 + w) ^ 2)) w = 2 * (w - q) / ((q + w ^ 2) * (1 + w)) := by
  have hder : HasDerivAt (fun w ↦ log (4 * (q + w ^ 2) / (1 + w) ^ 2)) _ w :=
    (((((hasDerivAt_id' _).fun_pow 2).const_add q).const_mul 4).fun_div (((hasDerivAt_id' _).const_add 1).fun_pow 2) (by positivity)).log (by positivity)
  rw [hder.deriv]
  field_simp
  ring

end FourProbeResistanceOfARotated
